import Mathlib

/-!
# Cation s–anion p repulsion at the valence-band maximum of cubic CsPbI₃

In a nearest-neighbour tight-binding model of cubic CsPbI₃ (orthonormal basis, no spin–orbit coupling), Pb 6s of energy es couples with hopping t > 0 to the bond-directed I 5p orbitals of energy ep. At the point R, s mixes with one p combination through the coupling V = 2√3·t, so V² = 12t². The upper level, E₊ = (es + ep)/2 + Oms, is the valence-band maximum; Oms = √((ep − es)²/4 + 12t²) is half the splitting. The repulsion is dls = E₊ − ep, the s-to-p amplitude ratio is dls/V, and wsym denotes (1 − (ep − es)/(2·Oms))/2.

Under hydrostatic strain es and ep stay fixed, with separation Ds = ep − es. The coupling V at Pb–I bond length d is Vd = Vs·(dref/d)², where Vs is its value at the reference bond length dref.
-/

open Real

namespace CationSAnionPRepulsionAt

/-- The cation s weight of the upper state, dls²/(dls² + 12t²), equals wsym = (1 − (ep − es)/(2·Oms))/2. -/
theorem cation_s_weight_closed_form (es ep t Oms dls wsym : ℝ) (ht : 0 < t) (hne : 2 * Oms ≠ 0)
    (hne1 : dls ^ 2 + 12 * t ^ 2 ≠ 0) (eOms : Oms = √((ep - es) ^ 2 / 4 + 12 * t ^ 2))
    (edls : dls = Oms - (ep - es) / 2) (ewsym : wsym = (1 - (ep - es) / (2 * Oms)) / 2) :
    dls ^ 2 / (dls ^ 2 + 12 * t ^ 2) = wsym := by
  subst ewsym edls eOms
  grind

/-- The derivative of the upper level E₊ with respect to the cation s energy es, at fixed ep and t, equals the s weight wsym. -/
theorem deriv_upper_level_wrt_s_energy_eq_s_weight (es ep t Oms wsym : ℝ) (ht : 0 < t) (hne : 2 * Oms ≠ 0)
    (eOms : Oms = √((ep - es) ^ 2 / 4 + 12 * t ^ 2))
    (ewsym : wsym = (1 - (ep - es) / (2 * Oms)) / 2) :
    deriv (fun es ↦ (es + ep) / 2 + √((ep - es) ^ 2 / 4 + 12 * t ^ 2)) es = wsym := by
  subst ewsym eOms
  have hder : HasDerivAt (fun es ↦ (es + ep) / 2 + √((ep - es) ^ 2 / 4 + 12 * t ^ 2)) _ es :=
    (((hasDerivAt_id' _).add_const ep).div_const 2).fun_add ((((((hasDerivAt_id' _).const_sub ep).fun_pow 2).div_const 4).add_const (12 * t ^ 2)).sqrt (by positivity))
  rw [hder.deriv]
  ring

/-- With the coupling scaling as d⁻² and Ds fixed, d times the derivative with respect to d of the half splitting √(Ds²/4 + Vd²) equals −2·Vd²/√(Ds²/4 + Vd²). -/
theorem log_bond_length_deriv_of_half_splitting (Ds d dref Vs Vd : ℝ) (hd : 0 < d) (hdref : 0 < dref) (hVs : 0 < Vs)
    (hne : √(Ds ^ 2 / 4 + Vd ^ 2) ≠ 0) (eVd : Vd = Vs * (dref / d) ^ 2) :
    d * deriv (fun d ↦ √(Ds ^ 2 / 4 + (Vs * (dref / d) ^ 2) ^ 2)) d = (-2) * Vd ^ 2 / √(Ds ^ 2 / 4 + Vd ^ 2) := by
  subst eVd
  have hder : HasDerivAt (fun d ↦ √(Ds ^ 2 / 4 + (Vs * (dref / d) ^ 2) ^ 2)) _ d :=
    ((((((hasDerivAt_const _ dref).fun_div (hasDerivAt_id' _) (by positivity)).fun_pow 2).const_mul Vs).fun_pow 2).const_add (Ds ^ 2 / 4)).sqrt (by positivity)
  rw [hder.deriv]
  grind

end CationSAnionPRepulsionAt
